import Mathlib

/-!
# Gated perimeter and capacitance per unit area of an array of vertical wires

Identical cylindrical wires of diameter d stand on a square lattice. Each is wrapped in a dielectric of thickness t, and gate metal fills the remaining space. The gap s between neighbouring wire surfaces (two dielectric layers plus metal) is independent of d; the pitch is d + s. The gated perimeter per unit chip area, measured at the wire surface, is P = πd/(d + s)².

The ratio d/s is x, and q = √(1 − f), where f is the fraction of the peak value π/(4s) to be kept.

Treating wire surface and metal as coaxial equipotentials without end effects, the capacitance per unit gate length and chip area is 2π·ep/((d + s)² log(1 + u)). Here ep = ε₀ε_ox is the dielectric's absolute permittivity, u = 2t/d is its thickness over the wire radius, and log is the natural logarithm.
-/

open Real

namespace GatedPerimeterAndCapacitancePerUnit

/-- At fixed gap s, the fraction πd²/(4(d + s)²) of the chip area filled by wires has derivative πds/(2(d + s)³) with respect to the diameter d. -/
theorem filled_fraction_derivative (d s : ℝ) (hd : 0 < d) (hs : 0 < s) :
    deriv (fun d ↦ π * d ^ 2 / (4 * (d + s) ^ 2)) d = π * d * s / (2 * (d + s) ^ 3) := by
  have hder : HasDerivAt (fun d ↦ π * d ^ 2 / (4 * (d + s) ^ 2)) _ d :=
    (((hasDerivAt_id' _).fun_pow 2).const_mul π).fun_div ((((hasDerivAt_id' _).add_const s).fun_pow 2).const_mul 4) (by positivity)
  rw [hder.deriv]
  field_simp
  ring

/-- At fixed gap s, the perimeter density πd/(d + s)² has derivative π(s − d)/(d + s)³ with respect to the diameter d. -/
theorem perimeter_density_derivative (d s : ℝ) (hd : 0 < d) (hs : 0 < s) :
    deriv (fun d ↦ π * d / (d + s) ^ 2) d = π * (s - d) / (d + s) ^ 3 := by
  have hder : HasDerivAt (fun d ↦ π * d / (d + s) ^ 2) _ d :=
    ((hasDerivAt_id' _).const_mul π).fun_div (((hasDerivAt_id' _).add_const s).fun_pow 2) (by positivity)
  rw [hder.deriv]
  field_simp
  ring

/-- When the diameter equals the gap s, the perimeter density is π/(4s). -/
theorem perimeter_density_at_diameter_eq_gap (s : ℝ) (hs : 0 < s) :
    π * s / (s + s) ^ 2 = π / (4 * s) := by
  field_simp
  ring

/-- The difference between π/(4s) and the perimeter density at diameter d is π(s − d)²/(4s(d + s)²). -/
theorem perimeter_density_shortfall_from_peak (d s : ℝ) (hd : 0 < d) (hs : 0 < s) :
    π / (4 * s) - π * d / (d + s) ^ 2 = π * (s - d) ^ 2 / (4 * s * (d + s) ^ 2) := by
  field_simp
  ring

/-- At fixed gap s, the logarithmic derivative of the perimeter density with respect to d is 1/d − 2/(d + s), the relative growth rate of the circumference minus that of the cell area. -/
theorem perimeter_density_log_derivative (d s : ℝ) (hd : 0 < d) (hs : 0 < s) :
    deriv (fun d ↦ log (π * d / (d + s) ^ 2)) d = 1 / d - 2 / (d + s) := by
  have hder : HasDerivAt (fun d ↦ log (π * d / (d + s) ^ 2)) _ d :=
    (((hasDerivAt_id' _).const_mul π).fun_div (((hasDerivAt_id' _).add_const s).fun_pow 2) (by positivity)).log (by positivity)
  rw [hder.deriv]
  field_simp
  ring

/-- On a triangular lattice, with area (√3/2)(d + s)² per wire, the perimeter density at d = s is π/(2√3·s). -/
theorem triangular_lattice_perimeter_density_at_diameter_eq_gap (s : ℝ) (hs : 0 < s) :
    π * s / (√3 / 2 * (s + s) ^ 2) = π / (2 * √3 * s) := by
  field_simp
  ring

/-- On the square lattice, the perimeter density at diameter d = xs, divided by the peak value π/(4s), equals 1 − ((1 − x)/(1 + x))². -/
theorem relative_perimeter_density_in_diameter_gap_ratio (s x : ℝ) (hs : 0 < s) (hx : 0 < x) :
    π * (x * s) / (x * s + s) ^ 2 / (π / (4 * s)) = 1 - ((1 - x) / (1 + x)) ^ 2 := by
  field_simp
  ring

/-- At the same gap s, the diameters d and s²/d give the same perimeter density. -/
theorem perimeter_density_eq_at_reciprocal_diameters (d s : ℝ) (hd : 0 < d) (hs : 0 < s) :
    π * (s ^ 2 / d) / (s ^ 2 / d + s) ^ 2 = π * d / (d + s) ^ 2 := by
  field_simp
  ring

/-- At x = (1 − q)/(1 + q), the expression 4x/(1 + x)² for the perimeter density relative to its peak equals 1 − q². -/
theorem relative_perimeter_density_at_lower_window_edge (q : ℝ) (hq : 0 < q) (hne : (1 + (1 - q) / (1 + q)) ^ 2 ≠ 0) :
    4 * ((1 - q) / (1 + q)) / (1 + (1 - q) / (1 + q)) ^ 2 = 1 - q ^ 2 := by
  field_simp
  ring

/-- At x = (1 + q)/(1 − q), with q ≠ 1, the expression 4x/(1 + x)² for the perimeter density relative to its peak equals 1 − q². -/
theorem relative_perimeter_density_at_upper_window_edge (q : ℝ) (hq : 0 < q) (hne : (1 + (1 + q) / (1 - q)) ^ 2 ≠ 0) (hne1 : 1 - q ≠ 0) :
    4 * ((1 + q) / (1 - q)) / (1 + (1 + q) / (1 - q)) ^ 2 = 1 - q ^ 2 := by
  field_simp
  ring

/-- The coaxial capacitance per unit gate length and chip area is the product of ep/t, the curvature factor u/log(1 + u) with u = 2t/d, and the perimeter density πd/(d + s)². -/
theorem capacitance_density_factors_through_perimeter_density (d s t ep : ℝ) (hd : 0 < d) (hs : 0 < s) (ht : 0 < t) (hep : 0 < ep)
    (hne : (d + s) ^ 2 * log (1 + 2 * t / d) ≠ 0) (hne1 : log (1 + 2 * t / d) ≠ 0) :
    2 * π * ep / ((d + s) ^ 2 * log (1 + 2 * t / d)) = ep / t * (2 * t / d / log (1 + 2 * t / d)) * π * d / (d + s) ^ 2 := by
  field_simp

/-- For u > 0, the curvature factor u/log(1 + u) has derivative (log(1 + u) − u/(1 + u))/(log(1 + u))² with respect to u. -/
theorem curvature_factor_derivative (u : ℝ) (hu : 0 < u) (hne : log (1 + u) ≠ 0) (hne1 : (log (1 + u)) ^ 2 ≠ 0) :
    deriv (fun u ↦ u / log (1 + u)) u = (log (1 + u) - u / (1 + u)) / (log (1 + u)) ^ 2 := by
  have hder : HasDerivAt (fun u ↦ u / log (1 + u)) _ u :=
    (hasDerivAt_id' _).fun_div (((hasDerivAt_id' _).const_add 1).log (by positivity)) hne
  rw [hder.deriv]
  ring

end GatedPerimeterAndCapacitancePerUnit
